import Mathlib

/-!
# Growth per cycle in atomic layer deposition: thickness-series fit versus single-film ratio

After N deposition cycles, the measured film thickness is h₀ + GN + e, with shared growth per cycle G, shared offset h₀, and independent zero-mean errors e of standard deviation σ. A series has ms films (treated as a real number), the thinnest grown with ns cycles, at spacing ds cycles; its span is Ls = (ms − 1)·ds cycles.

Taken as given: the least-squares slope with free intercept estimates G without bias, with variance σ²/S, where S = ds²·ms·(ms² − 1)/12. The thickest film's ratio of thickness to cycle count has mean squared error (σ² + h₀²)/(ns + Ls)². The fit therefore has the smaller error when (h₀/σ)² exceeds the threshold B = (ns + Ls)²/S − 1.

The symbol gs stands for the variance factor f = 12(ms − 1)/(ms(ms + 1)), and rs for the ratio r = ns/Ls.
-/

open Real

namespace GrowthPerCycleInAtomicLayer

/-- With spacing Ls/(ms − 1), the slope variance in units of σ², 1/S, equals f/Ls², where f = 12(ms − 1)/(ms(ms + 1)). -/
theorem slope_variance_in_terms_of_span (ms Ls : ℝ) (hms : 0 < ms) (hLs : 0 < Ls)
    (hne : (Ls / (ms - 1)) ^ 2 * ms * (ms ^ 2 - 1) ≠ 0) (hne1 : ms - 1 ≠ 0) :
    12 / ((Ls / (ms - 1)) ^ 2 * ms * (ms ^ 2 - 1)) = 12 * (ms - 1) / (ms * (ms + 1)) / Ls ^ 2 := by
  grind

/-- The threshold B = (ns + (ms − 1)·ds)²/S − 1 equals f(1 + r)² − 1, where r = ns/((ms − 1)·ds) is the thinnest film's cycle count divided by the span. -/
theorem crossover_threshold_in_terms_of_start_to_span_ratio (ms ds ns : ℝ) (hms : 0 < ms) (hds : 0 < ds) (hns : 0 < ns)
    (hne : ds ^ 2 * ms * (ms ^ 2 - 1) ≠ 0) (hne1 : (ms - 1) * ds ≠ 0) :
    (ns + (ms - 1) * ds) ^ 2 * 12 / (ds ^ 2 * ms * (ms ^ 2 - 1)) - 1 = 12 * (ms - 1) / (ms * (ms + 1)) * (1 + ns / ((ms - 1) * ds)) ^ 2 - 1 := by
  grind

/-- The threshold B = gs·(1 + rs)² − 1 exceeds gs·rs² − 1 by exactly gs·(1 + 2·rs). -/
theorem crossover_threshold_minus_lower_bound (gs rs : ℝ) (hgs : 0 < gs) (hrs : 0 < rs) :
    gs * (1 + rs) ^ 2 - 1 - (gs * rs ^ 2 - 1) = gs * (1 + 2 * rs) := by
  ring

/-- When the thinnest film's cycle count equals the spacing, so that r = 1/(ms − 1), the threshold f(1 + r)² − 1 equals 12·ms/(ms² − 1) − 1. -/
theorem crossover_threshold_when_first_count_equals_spacing (ms : ℝ) (hms : 0 < ms) (hne : ms - 1 ≠ 0) (hne1 : ms ^ 2 - 1 ≠ 0) :
    12 * (ms - 1) / (ms * (ms + 1)) * (1 + 1 / (ms - 1)) ^ 2 - 1 = 12 * ms / (ms ^ 2 - 1) - 1 := by
  field_simp
  ring

end GrowthPerCycleInAtomicLayer
